import Mathlib

/-!
# Completing the squares in the Gaussian-geminal Coulomb integral

Two electrons at r₁ and r₂ have spherical Gaussian distributions, proportional to exp(−α|r₁ − A|²) and exp(−β|r₂ − B|²), and are coupled by the kernel exp(−g|r|²)/|r|. Here r = r₁ − r₂ is the interelectronic vector, and R = A − B joins the centres. The density of r is proportional to exp(−ρ|r − R|²), with ρ = αβ/(α + β). The theorems treat one Cartesian component of the quadratic forms in these exponentials, with all Gaussian exponents positive.

In the first theorem, pp is α, qq is β, x is a component of r₁ − A and d is the same component of r − R, so x − d is that component of r₂ − B. In the second, gg is the geminal exponent g, rr is ρ, x is a component of r and d is the same component of R.
-/

open Real

namespace CompletingTheSquaresInTheGaussian

/-- For positive exponents α and β of the two distributions, αx² + β(x − d)² equals (α + β) times the square of x − βd/(α + β), plus the term αβd²/(α + β), which does not depend on x. -/
theorem complete_square_for_two_distributions (x d pp qq : ℝ) (hpp : 0 < pp) (hqq : 0 < qq) :
    pp * x ^ 2 + qq * (x - d) ^ 2 = (pp + qq) * (x - qq * d / (pp + qq)) ^ 2 + pp * qq / (pp + qq) * d ^ 2 := by
  field_simp
  ring

/-- For a positive geminal exponent g and a positive exponent ρ of the interelectronic density, gx² + ρ(x − d)² equals (ρ + g) times the square of x − ρd/(ρ + g), plus the term gρd²/(ρ + g), which does not depend on x. -/
theorem complete_square_for_geminal_and_interelectronic_density (x d gg rr : ℝ) (hgg : 0 < gg) (hrr : 0 < rr) :
    gg * x ^ 2 + rr * (x - d) ^ 2 = (rr + gg) * (x - rr * d / (rr + gg)) ^ 2 + gg / (rr + gg) * rr * d ^ 2 := by
  field_simp
  ring

end CompletingTheSquaresInTheGaussian
